import Mathlib

/-!
# Electron-trap occupancy in a tunnel barrier under voltage pulses

The barrier of a magnetic tunnel junction contains identical, independent electron traps and is driven by a long train of identical voltage pulses. The occupancy is the mean fraction of traps that are filled. During a pulse, empty traps fill with a constant time constant and none empties; during a gap between pulses, filled traps empty with another constant time constant and none fills.

Within a pulse, s is the time since its start divided by the filling time constant, and f0 is the occupancy at its start. For the whole train, u is the pulse length divided by the filling time constant, and v is the gap length divided by the emptying time constant. Once the occupancy has become periodic, its swing, the highest minus the lowest value within a period, is (1 − e^(−u))(1 − e^(−v))/(1 − e^(−u−v)).
-/

open Real

namespace ElectronTrapOccupancyInATunnel

/-- The occupancy 1 − (1 − f0)e^(−s) during a pulse has a derivative with respect to s equal to the fraction of traps that are still empty. -/
theorem occupancy_during_pulse_satisfies_filling_equation (s f0 : ℝ) (hs : 0 < s) (hf0 : 0 < f0) :
    deriv (fun s ↦ 1 - (1 - f0) * exp (-s)) s = 1 - (1 - (1 - f0) * exp (-s)) := by
  have hder : HasDerivAt (fun s ↦ 1 - (1 - f0) * exp (-s)) _ s :=
    ((hasDerivAt_id' _).fun_neg.exp.const_mul (1 - f0)).const_sub 1
  rw [hder.deriv]
  ring

/-- At fixed u, the derivative of the periodic occupancy swing with respect to v is (1 − e^(−u))² e^(−v)/(1 − e^(−u−v))². -/
theorem deriv_of_periodic_swing_wrt_scaled_gap_length (u v : ℝ) (hu : 0 < u) (hv : 0 < v) (hne : 1 - exp ((-u) - v) ≠ 0)
    (hne1 : (1 - exp ((-u) - v)) ^ 2 ≠ 0) :
    deriv (fun v ↦ (1 - exp (-u)) * (1 - exp (-v)) / (1 - exp ((-u) - v))) v = (1 - exp (-u)) ^ 2 * exp (-v) / (1 - exp ((-u) - v)) ^ 2 := by
  have hder : HasDerivAt (fun v ↦ (1 - exp (-u)) * (1 - exp (-v)) / (1 - exp ((-u) - v))) _ v :=
    (((hasDerivAt_id' _).fun_neg.exp.const_sub 1).const_mul (1 - exp (-u))).fun_div (((hasDerivAt_id' _).const_sub (-u)).exp.const_sub 1) hne
  rw [hder.deriv]
  simp only [Real.exp_add, Real.exp_sub, Real.exp_neg]
  field_simp
  ring

end ElectronTrapOccupancyInATunnel
